import Mathlib

/-!
# Degenerate subband at the top of a ballistic barrier: Fermi level at fixed density, and density ratio at fixed gate voltage

Electrons in one isotropic parabolic subband cross a barrier ballistically at zero temperature. At its top, n is the sheet density, D the density of states per area and energy, and E_F the source Fermi level above the subband edge; q is the elementary charge. The source fills forward states and the drain backward states, so for drain bias Vds with qVds ≤ E_F, n/D = [E_F + (E_F − qVds)]/2. Here ew = n/D and u = Vds/Vsat, with Vsat = 2n/(qD), so qVds = 2·u·ew.

At high bias the backward states are empty. A gate with constant capacitance per area C and overdrive Vov then gives qn = C·Vov/(1 + r), neglecting the drain's electrostatic influence, where r = C/C_Q and C_Q = q²D/2. Wrongly filling the whole Fermi disc gives instead a density n_w with qn_w = C·Vov/(1 + r/2).
-/

open Real

namespace DegenerateSubbandAtTheTopOf

/-- With the source Fermi level E_F = ew·(1 + u) and the bias energy qVds = 2·u·ew, the mean of E_F and E_F − qVds equals ew = n/D, as the density equation requires. -/
theorem fermi_level_satisfies_fixed_density_equation (ew u : ℝ) (hew : 0 < ew) (hu : 0 < u) :
    (ew * (1 + u) + (ew * (1 + u) - 2 * u * ew)) / 2 = ew := by
  ring

/-- For a positive capacitance ratio r, the ratio of the wrong to the correct density at the same gate voltage, n_w/n = (1 + r)/(1 + r/2), equals 2 − 2/(2 + r). -/
theorem wrong_to_correct_density_ratio_eq_two_sub_two_div_two_add_r (r : ℝ) (hr : 0 < r) :
    (1 + r) / (1 + r / 2) = 2 - 2 / (2 + r) := by
  field_simp
  ring

end DegenerateSubbandAtTheTopOf
